import Mathlib

/-!
# Consumption ratio of two films etched through a diffusion layer

Two flat films, 1 and 2, are etched separately by Cl atoms in identical gas at steady state. In front of each film lies a stagnant layer of the same thickness, through which the dilute Cl atoms diffuse without loss from a well-mixed gas of fixed Cl density. Each film consumes Cl at a flux proportional to the Cl density at its surface.

q1 and q2 are the transfer velocities of films 1 and 2, each being the consumed flux divided by the Cl density at the surface. r is the layer resistance, the layer thickness divided by the diffusion coefficient of Cl. The consumed flux is then the Cl density of the well-mixed gas divided by r + 1/q1 or r + 1/q2, so the consumption ratio, film 1 to film 2, is (r + 1/q2)/(r + 1/q1).
-/

open Real

namespace ConsumptionRatioOfTwoFilmsEtched

/-- The derivative of the consumption ratio with respect to the layer resistance r is the difference 1/q1 − 1/q2 divided by the square of r + 1/q1. -/
theorem deriv_consumption_ratio_wrt_layer_resistance (r q1 q2 : ℝ) (hr : 0 < r) (hq1 : 0 < q1) (hq2 : 0 < q2) :
    deriv (fun r ↦ (r + 1 / q2) / (r + 1 / q1)) r = (1 / q1 - 1 / q2) / (r + 1 / q1) ^ 2 := by
  have hder : HasDerivAt (fun r ↦ (r + 1 / q2) / (r + 1 / q1)) _ r :=
    ((hasDerivAt_id' _).add_const (1 / q2)).fun_div ((hasDerivAt_id' _).add_const (1 / q1)) (by positivity)
  rw [hder.deriv]
  ring

/-- Multiplying the consumption ratio minus one by 1 + q1 r, then adding one, gives the ratio q1/q2 of the transfer velocities. -/
theorem transfer_velocity_ratio_from_consumption_ratio (r q1 q2 : ℝ) (hr : 0 < r) (hq1 : 0 < q1) (hq2 : 0 < q2) :
    1 + ((r + 1 / q2) / (r + 1 / q1) - 1) * (1 + q1 * r) = q1 / q2 := by
  field_simp
  ring

end ConsumptionRatioOfTwoFilmsEtched
